import Mathlib

/-!
# The symmetric reflectionless well with two prescribed levels

A particle on a line obeys −ψ″ + Vs·ψ = Eψ, with position x and energies divided by ħ²/2m. For 0 < k1 < k2, two Darboux steps from the free particle build an even reflectionless well with levels −k2² and −k1², whose spacing is Dk = k2² − k1².

Write c1 = cosh(k1·x), c2 = cosh(k2·x), s1 = sinh(k1·x), s2 = sinh(k2·x), Wr = k2·c1·c2 − k1·s1·s2 and Nk = k2²·c1² + k1²·s2². The potential is Vs = −2·Dk·Nk/Wr². The first step uses the seed c1, with logarithmic derivative f1 = k1·s1/c1, and the operator d/dx − f1. The normalized ground and excited states are ψg = √(Dk·k2/2)·c1/Wr and ψe = √(Dk·k1/2)·s2/Wr.

The theorems check algebra and calculus steps of this construction. They assume positive k1 and k2 and, where Wr is a denominator, that it is nonzero.
-/

open Real

namespace TheSymmetricReflectionlessWellWithTwo

/-- The Wronskian c1·s2′ − c1′·s2 of cosh(k1·x) and sinh(k2·x) equals Wr. -/
theorem wronskian_of_cosh_and_sinh (x k1 k2 c1 c2 s1 s2 Wr : ℝ) (hk1 : 0 < k1) (hk2 : 0 < k2) (ec1 : c1 = cosh (k1 * x))
    (ec2 : c2 = cosh (k2 * x)) (es1 : s1 = sinh (k1 * x)) (es2 : s2 = sinh (k2 * x))
    (eWr : Wr = k2 * c1 * c2 - k1 * s1 * s2) :
    c1 * deriv (fun x ↦ sinh (k2 * x)) x - deriv (fun x ↦ cosh (k1 * x)) x * s2 = Wr := by
  subst eWr es2 es1 ec2 ec1
  have hder1 : HasDerivAt (fun x ↦ sinh (k2 * x)) _ x :=
    ((hasDerivAt_id' _).const_mul k2).sinh
  have hder2 : HasDerivAt (fun x ↦ cosh (k1 * x)) _ x :=
    ((hasDerivAt_id' _).const_mul k1).cosh
  rw [hder1.deriv, hder2.deriv]
  ring

/-- Applying the first Darboux operator d/dx − f1 to sinh(k2·x) gives Wr/c1, the seed of the second step. -/
theorem first_darboux_operator_on_sinh (x k1 k2 c1 c2 s1 s2 Wr f1 : ℝ) (hk1 : 0 < k1) (hk2 : 0 < k2) (ec1 : c1 = cosh (k1 * x))
    (ec2 : c2 = cosh (k2 * x)) (es1 : s1 = sinh (k1 * x)) (es2 : s2 = sinh (k2 * x))
    (eWr : Wr = k2 * c1 * c2 - k1 * s1 * s2) (ef1 : f1 = k1 * s1 / c1) :
    deriv (fun x ↦ sinh (k2 * x)) x - f1 * s2 = Wr / c1 := by
  subst ef1 eWr es2 es1 ec2 ec1
  have hder : HasDerivAt (fun x ↦ sinh (k2 * x)) _ x :=
    ((hasDerivAt_id' _).const_mul k2).sinh
  rw [hder.deriv]
  field_simp

/-- The derivative of the Wronskian Wr with respect to x is Dk·c1·s2. -/
theorem derivative_of_wronskian (x k1 k2 Dk c1 s2 : ℝ) (hk1 : 0 < k1) (hk2 : 0 < k2) (eDk : Dk = k2 ^ 2 - k1 ^ 2)
    (ec1 : c1 = cosh (k1 * x)) (es2 : s2 = sinh (k2 * x)) :
    deriv (fun x ↦ k2 * cosh (k1 * x) * cosh (k2 * x) - k1 * sinh (k1 * x) * sinh (k2 * x)) x = Dk * c1 * s2 := by
  subst es2 ec1 eDk
  have hder : HasDerivAt (fun x ↦ k2 * cosh (k1 * x) * cosh (k2 * x) - k1 * sinh (k1 * x) * sinh (k2 * x)) _ x :=
    ((((hasDerivAt_id' _).const_mul k1).cosh.const_mul k2).fun_mul ((hasDerivAt_id' _).const_mul k2).cosh).fun_sub ((((hasDerivAt_id' _).const_mul k1).sinh.const_mul k1).fun_mul ((hasDerivAt_id' _).const_mul k2).sinh)
  rw [hder.deriv]
  ring

/-- With ψg² = (Dk·k2/2)·c1²/Wr² and ψe² = (Dk·k1/2)·s2²/Wr², the potential Vs equals −4·(k2·ψg² + k1·ψe²) wherever Wr is nonzero. -/
theorem potential_as_weighted_sum_of_squared_states (x k1 k2 Dk c1 s2 Nk c2 s1 Wr Vs : ℝ) (hk1 : 0 < k1) (hk2 : 0 < k2) (hne : Wr ^ 2 ≠ 0)
    (eDk : Dk = k2 ^ 2 - k1 ^ 2) (ec1 : c1 = cosh (k1 * x)) (es2 : s2 = sinh (k2 * x))
    (eNk : Nk = k2 ^ 2 * c1 ^ 2 + k1 ^ 2 * s2 ^ 2) (ec2 : c2 = cosh (k2 * x))
    (es1 : s1 = sinh (k1 * x)) (eWr : Wr = k2 * c1 * c2 - k1 * s1 * s2)
    (eVs : Vs = (-2) * Dk * Nk / Wr ^ 2) :
    (-4) * (k2 * (Dk * k2 / 2) * c1 ^ 2 / Wr ^ 2 + k1 * (Dk * k1 / 2) * s2 ^ 2 / Wr ^ 2) = Vs := by
  subst eVs eWr es1 ec2 eNk es2 ec1 eDk
  ring

/-- The factor Nk = k2²·c1² + k1²·s2² in the numerator of the potential has the x-derivative 2·k1·k2·(k2·c1·s1 + k1·s2·c2). -/
theorem derivative_of_potential_numerator_factor (x k1 k2 c1 c2 s1 s2 : ℝ) (hk1 : 0 < k1) (hk2 : 0 < k2) (ec1 : c1 = cosh (k1 * x))
    (ec2 : c2 = cosh (k2 * x)) (es1 : s1 = sinh (k1 * x)) (es2 : s2 = sinh (k2 * x)) :
    deriv (fun x ↦ k2 ^ 2 * (cosh (k1 * x)) ^ 2 + k1 ^ 2 * (sinh (k2 * x)) ^ 2) x = 2 * k1 * k2 * (k2 * c1 * s1 + k1 * s2 * c2) := by
  subst es2 es1 ec2 ec1
  have hder : HasDerivAt (fun x ↦ k2 ^ 2 * (cosh (k1 * x)) ^ 2 + k1 ^ 2 * (sinh (k2 * x)) ^ 2) _ x :=
    ((((hasDerivAt_id' _).const_mul k1).cosh.fun_pow 2).const_mul (k2 ^ 2)).fun_add ((((hasDerivAt_id' _).const_mul k2).sinh.fun_pow 2).const_mul (k1 ^ 2))
  rw [hder.deriv]
  ring

/-- Wherever Wr is nonzero, minus the derivative of 1/Wr with respect to x equals Dk·c1·s2/Wr². -/
theorem negative_derivative_of_reciprocal_wronskian (x k1 k2 Dk c1 c2 s1 s2 Wr : ℝ) (hk1 : 0 < k1) (hk2 : 0 < k2)
    (hne : k2 * cosh (k1 * x) * cosh (k2 * x) - k1 * sinh (k1 * x) * sinh (k2 * x) ≠ 0)
    (hne1 : Wr ^ 2 ≠ 0) (eDk : Dk = k2 ^ 2 - k1 ^ 2) (ec1 : c1 = cosh (k1 * x))
    (ec2 : c2 = cosh (k2 * x)) (es1 : s1 = sinh (k1 * x)) (es2 : s2 = sinh (k2 * x))
    (eWr : Wr = k2 * c1 * c2 - k1 * s1 * s2) :
    -deriv (fun x ↦ 1 / (k2 * cosh (k1 * x) * cosh (k2 * x) - k1 * sinh (k1 * x) * sinh (k2 * x))) x = Dk * c1 * s2 / Wr ^ 2 := by
  subst eWr es2 es1 ec2 ec1 eDk
  have hder : HasDerivAt (fun x ↦ 1 / (k2 * cosh (k1 * x) * cosh (k2 * x) - k1 * sinh (k1 * x) * sinh (k2 * x))) _ x :=
    (hasDerivAt_const _ 1).fun_div (((((hasDerivAt_id' _).const_mul k1).cosh.const_mul k2).fun_mul ((hasDerivAt_id' _).const_mul k2).cosh).fun_sub ((((hasDerivAt_id' _).const_mul k1).sinh.const_mul k1).fun_mul ((hasDerivAt_id' _).const_mul k2).sinh)) hne
  rw [hder.deriv]
  ring

end TheSymmetricReflectionlessWellWithTwo
